import Mathlib

/-!
# Engel–Farid plasmon bands in a weak lattice: two steps toward the zone-boundary gap

Engel–Farid plasmon bands follow from a crystal's static density response and ground-state density. Consider the random-phase approximation, in Hartree atomic units, with two plane waves coupled by a weak lattice potential 2V cos gz.

The independent-electron response χ₀ contains energy denominators k(x + k/2) and kp(x + kp/2), where x is the electron's momentum along z and k, kp are momentum transfers along z.

At the zone boundary qq = g/2, the cosine standing wave's squared frequency is taken as given: ω₊² = (r0 − rg)(4π + qq²/(Ls + sg)). The density is r0 + 2·rg·cos gz. Ls, the static Lindhard function at qq, is the diagonal element of −χ₀(0), and sg is its off-diagonal element. Both rg and sg are linear in V; lam scales V. The squared uniform-gas frequency is ωᵤ² = 4π·r0 + r0·qq²/Ls.
-/

open Real

namespace EngelFaridPlasmonBandsInA

/-- For distinct positive momentum transfers k and kp with nonzero electron–hole energies k(x + k/2) and kp(x + kp/2), the reciprocal of the product of these energies equals 2/(k·kp·(k − kp)) times the difference 1/(x + kp/2) − 1/(x + k/2). -/
theorem energy_denominator_product_partial_fractions (x k kp : ℝ) (hk : 0 < k) (hkp : 0 < kp) (hne : k * (x + k / 2) * kp * (x + kp / 2) ≠ 0)
    (hne1 : k * kp * (k - kp) ≠ 0) (hne2 : x + kp / 2 ≠ 0) (hne3 : x + k / 2 ≠ 0) :
    1 / (k * (x + k / 2) * kp * (x + kp / 2)) = 2 / (k * kp * (k - kp)) * (1 / (x + kp / 2) - 1 / (x + k / 2)) := by
  grind

/-- For positive r0, rg, qq, Ls and sg, and with rg and sg both scaled by lam, the derivative of the expression for ω₊² with respect to lam at lam = 0 is −(ωᵤ²·rg/r0 + r0·qq²·sg/Ls²). -/
theorem cosine_wave_squared_frequency_first_order_shift (r0 rg qq Ls sg : ℝ) (hr0 : 0 < r0) (hrg : 0 < rg) (hqq : 0 < qq) (hLs : 0 < Ls)
    (hsg : 0 < sg) (hne : Ls + 0 * sg ≠ 0) :
    deriv (fun lam ↦ (r0 - lam * rg) * (4 * π + qq ^ 2 / (Ls + lam * sg))) 0 = -((4 * π * r0 + r0 * qq ^ 2 / Ls) * rg / r0 + r0 * qq ^ 2 * sg / Ls ^ 2) := by
  have hder : HasDerivAt (fun lam ↦ (r0 - lam * rg) * (4 * π + qq ^ 2 / (Ls + lam * sg))) _ 0 :=
    (((hasDerivAt_id' _).mul_const rg).const_sub r0).fun_mul (((hasDerivAt_const _ (qq ^ 2)).fun_div (((hasDerivAt_id' _).mul_const sg).const_add Ls) (by positivity)).const_add (4 * π))
  rw [hder.deriv]
  field_simp
  ring

end EngelFaridPlasmonBandsInA
